import Mathlib

/-!
# Current difference of a magnetic tunnel junction with bias-dependent magnetoresistance

A magnetic tunnel junction is read by applying a voltage U and comparing the currents in its parallel and antiparallel states. The same voltage lies across the junction in both states, and there is no series resistance. Resistances are ratios of voltage to current.

Rp is the parallel resistance, taken as independent of voltage. The antiparallel resistance is Rp·(1 + TMR), where TMR = T0/(1 + U²/Vh²) is the magnetoresistance ratio at voltage U, written as a pure number. T0 is its zero-bias value, and Vh is the voltage at which it has fallen to T0/2. dI is the parallel current minus the antiparallel current. Vs = Vh·√(1 + T0) is the voltage at which this difference is largest, and x is the applied voltage divided by Vs.
-/

open Real

namespace CurrentDifferenceOfAMagneticTunnel

/-- The difference between the parallel and antiparallel currents at voltage U is U·T0/(Rp·(1 + T0 + U²/Vh²)). -/
theorem current_difference_eq (U Vh Rp T0 TMR dI : ℝ) (hU : 0 < U) (hVh : 0 < Vh) (hRp : 0 < Rp) (hT0 : 0 < T0)
    (eTMR : TMR = T0 / (1 + U ^ 2 / Vh ^ 2)) (edI : dI = U / Rp - U / (Rp * (1 + TMR))) :
    dI = U * T0 / (Rp * (1 + T0 + U ^ 2 / Vh ^ 2)) := by
  subst edI eTMR
  field_simp
  ring

/-- The current difference relative to the parallel current, TMR/(1 + TMR), equals T0/(1 + T0) divided by 1 + U²/Vs². -/
theorem relative_current_difference_eq (U Vh T0 TMR Vs : ℝ) (hU : 0 < U) (hVh : 0 < Vh) (hT0 : 0 < T0)
    (eTMR : TMR = T0 / (1 + U ^ 2 / Vh ^ 2)) (eVs : Vs = Vh * √(1 + T0)) :
    TMR / (1 + TMR) = T0 / (1 + T0) / (1 + U ^ 2 / Vs ^ 2) := by
  subst eVs eTMR
  field_simp
  rw [Real.sq_sqrt (by positivity)]
  ring

/-- If the current difference is the fraction 2x/(1 + x²) of its value at Vs, the lost fraction is (1 − x)²/(1 + x²). -/
theorem lost_fraction_of_current_difference (x : ℝ) (hx : 0 < x) :
    1 - 2 * x / (1 + x ^ 2) = (1 - x) ^ 2 / (1 + x ^ 2) := by
  field_simp
  ring

end CurrentDifferenceOfAMagneticTunnel
